import Mathlib

/-!
# Growth of a gas bubble in a viscous liquid

A spherical gas bubble sits in an unbounded, incompressible Newtonian liquid, without inertia or body forces. Its radius is Rb, growing at the rate V = dRb/dt, and vis is the viscosity of the liquid. At distance r from the centre the liquid moves outward with velocity Rb²·V/r².

The bubble holds a fixed amount of ideal gas at constant temperature. Let R₀ be its initial radius, P the constant pressure far away and γ the constant surface tension. Then u is the radius divided by R₀, ar is the equilibrium value of u, and br = 2γ/(R₀·P). The rate du/dt, in units of P/(4·vis), is (ar³ + br·ar²)/u² − u − br.
-/

open Real

namespace GrowthOfAGasBubbleIn

/-- For the radial flow around a growing bubble, the viscous part of the radial normal stress, 2·vis times the velocity gradient, equals −4·vis·V/Rb at the bubble surface. -/
theorem viscous_normal_stress_at_bubble_surface (Rb V vis : ℝ) (hRb : 0 < Rb) (hV : 0 < V) (hvis : 0 < vis) :
    2 * vis * deriv (fun r ↦ Rb ^ 2 * V / r ^ 2) Rb = (-4) * vis * V / Rb := by
  have hder : HasDerivAt (fun r ↦ Rb ^ 2 * V / r ^ 2) _ Rb :=
    (hasDerivAt_const _ (Rb ^ 2 * V)).fun_div ((hasDerivAt_id' _).fun_pow 2) (by positivity)
  rw [hder.deriv]
  field_simp
  ring

/-- The derivative of the scaled growth rate with respect to the radius ratio u, taken at the equilibrium ratio ar, is −(3 + 2·br/ar). -/
theorem deriv_scaled_growth_rate_at_equilibrium (ar br : ℝ) (har : 0 < ar) (hbr : 0 < br) :
    deriv (fun u ↦ (ar ^ 3 + br * ar ^ 2) / u ^ 2 - u - br) ar = -(3 + 2 * br / ar) := by
  have hder : HasDerivAt (fun u ↦ (ar ^ 3 + br * ar ^ 2) / u ^ 2 - u - br) _ ar :=
    (((hasDerivAt_const _ (ar ^ 3 + br * ar ^ 2)).fun_div ((hasDerivAt_id' _).fun_pow 2) (by positivity)).fun_sub (hasDerivAt_id' _)).sub_const br
  rw [hder.deriv]
  field_simp
  ring

end GrowthOfAGasBubbleIn
